import Mathlib

/-!
# Surface layer thickness and ripple decay by bulk diffusion in a metal film

A face-centred cubic metal film with lattice constant aa and mean thickness Hs lies on a substrate at z = −Hs that takes up no atoms. Its surface, with mean plane z = 0, carries a ripple Am·cos(q·x) of amplitude Am and wavenumber q, where x runs along the film. Slopes are small and Am is small compared with Hs. The isotropic surface energy is gs, the volume per atom Vs, the bulk diffusivity Df, and the thermal energy kT is th.

For bulk diffusion, the surface is assumed to be in local equilibrium and the sole source and sink of vacancies, and the flux is quasi-steady. The chemical potential, relative to a flat surface, is then taken as μ = gs·Vs·q²·Am·cos(q·x)·cosh(q·(z + Hs))/cosh(q·Hs). The vertical atom flux is −(Df/(Vs·th))·∂μ/∂z, and the surface advances at Vs times this flux at z = 0.
-/

open Real

namespace SurfaceLayerThicknessAndRippleDecay

/-- The volume per atom, aa³/4, times the number of atoms per unit area of a close-packed plane with nearest-neighbour distance aa/√2 equals aa/√3, the thickness of the surface layer. -/
theorem close_packed_layer_thickness (aa : ℝ) (haa : 0 < aa) :
    aa ^ 3 / 4 * (2 / (√3 * (aa / √2) ^ 2)) = aa / √3 := by
  field_simp
  rw [Real.sq_sqrt (by positivity)]
  ring

/-- The depth factor cosh(q·(z + Hs)) of the chemical potential has zero derivative with respect to z at the substrate, z = −Hs. -/
theorem potential_depth_profile_has_zero_slope_at_substrate (q Hs : ℝ) (hq : 0 < q) (hHs : 0 < Hs) :
    deriv (fun z ↦ cosh (q * (z + Hs))) (-Hs) = 0 := by
  have hder : HasDerivAt (fun z ↦ cosh (q * (z + Hs))) _ (-Hs) :=
    (((hasDerivAt_id' _).add_const Hs).const_mul q).cosh
  rw [hder.deriv]
  norm_num

/-- For the given chemical potential, at a position x > 0, the volume per atom times the vertical bulk flux at z = 0 equals the local ripple height Am·cos(q·x) multiplied by −(Df·gs·Vs/th)·q³·tanh(q·Hs). -/
theorem surface_velocity_from_bulk_flux (x q Am gs Vs Df th Hs : ℝ) (hx : 0 < x) (hq : 0 < q) (hAm : 0 < Am) (hgs : 0 < gs)
    (hVs : 0 < Vs) (hDf : 0 < Df) (hth : 0 < th) (hHs : 0 < Hs) :
    Vs * ((-(Df / (Vs * th))) * deriv (fun z ↦ gs * Vs * q ^ 2 * Am * cos (q * x) * cosh (q * (z + Hs)) / cosh (q * Hs)) 0) = (-(Df * gs * Vs / th)) * q ^ 3 * tanh (q * Hs) * Am * cos (q * x) := by
  have hder : HasDerivAt (fun z ↦ gs * Vs * q ^ 2 * Am * cos (q * x) * cosh (q * (z + Hs)) / cosh (q * Hs)) _ 0 :=
    ((((hasDerivAt_id' _).add_const Hs).const_mul q).cosh.const_mul (gs * Vs * q ^ 2 * Am * cos (q * x))).div_const (cosh (q * Hs))
  rw [hder.deriv]
  simp only [Real.sinh_eq, Real.cosh_eq, Real.tanh_eq_sinh_div_cosh]
  field_simp
  ring

end SurfaceLayerThicknessAndRippleDecay
